import Mathlib

/-!
# Third-order coupled-ring filter: prototype elements and Butterworth polynomials

Three identical ring resonators form a chain between two bus waveguides, described by coupled-mode theory with lossless couplers and matched at the centre frequency f₀ when lossless. ra is ring 1's amplitude decay rate into the input bus; m1, m2 are the ring-to-ring coupling rates. For reference width b (in hertz), the low-pass prototype elements g₁, g₂, g₃ are gb1 = πb/ra, gb2 = (πb)²/(gb1·m1²), gb3 = (πb)²/(gb2·m2²); b2 is another reference width.

The inverse drop amplitude D and through-to-drop amplitude ratio F (up to constant phase) are taken as
D = 1 + (g₁+g₂+g₃)s/2 + g₂(g₁+g₃)s²/2 + g₁g₂g₃s³/2,
F = (g₁−g₂+g₃)s/2 + g₂(g₁−g₃)s²/2 + g₁g₂g₃s³/2.
p is a positive real value of the normalised complex frequency s; at midband s = f₀/(BQᵢ), with 3 dB width B and intrinsic quality factor Qᵢ. Db is the Butterworth polynomial 1 + 2p + 2p² + p³.
-/

open Real

namespace ThirdOrderCoupledRingFilterPrototype

/-- For three rings with fixed rates ra, m1 and m2, the sum of the prototype elements g₁ + g₂ + g₃ divided by the reference width is the same for the widths b2 and b. -/
theorem element_sum_over_width_independent_of_reference_width (b b2 ra m1 m2 gb1 gb2 gb3 : ℝ) (hb : 0 < b) (hb2 : 0 < b2) (hra : 0 < ra) (hm1 : 0 < m1)
    (hm2 : 0 < m2) (egb1 : gb1 = π * b / ra) (egb2 : gb2 = (π * b) ^ 2 / (gb1 * m1 ^ 2))
    (egb3 : gb3 = (π * b) ^ 2 / (gb2 * m2 ^ 2)) :
    (π * b2 / ra + (π * b2) ^ 2 / (π * b2 / ra * m1 ^ 2) + (π * b2) ^ 2 / ((π * b2) ^ 2 / (π * b2 / ra * m1 ^ 2) * m2 ^ 2)) / b2 = (gb1 + gb2 + gb3) / b := by
  subst egb3 egb2 egb1
  field_simp

/-- For the maximally flat elements (g₁, g₂, g₃) = (1, 2, 1), the polynomial D for the inverse drop amplitude, evaluated at s = p, equals 1 + 2p + 2p² + p³. -/
theorem butterworth_inverse_drop_amplitude_polynomial (p Db : ℝ) (hp : 0 < p) (eDb : Db = 1 + 2 * p + 2 * p ^ 2 + p ^ 3) :
    1 + (1 + 2 + 1) * p / 2 + 2 * (1 + 1) * p ^ 2 / 2 + 1 * 2 * 1 * p ^ 3 / 2 = Db := by
  subst eDb
  ring

/-- For the maximally flat elements (g₁, g₂, g₃) = (1, 2, 1), the polynomial F for the through-to-drop amplitude ratio, evaluated at s = p, equals p³. -/
theorem butterworth_through_to_drop_ratio_eq_cube (p : ℝ) (hp : 0 < p) :
    (1 - 2 + 1) * p / 2 + 2 * (1 - 1) * p ^ 2 / 2 + 1 * 2 * 1 * p ^ 3 / 2 = p ^ 3 := by
  ring

end ThirdOrderCoupledRingFilterPrototype
